import Mathlib

/-!
# Density of isolated etch pits in Ge on Si

Threading dislocations meet the unbounded surface of a Ge layer on Si at independent, uniformly distributed positions; n is their areal density. In the etch model, each dislocation opens one circular pit centred on it, nothing else opens a pit, and all pits have the same radius r. A pit is isolated if it neither touches nor overlaps another, that is, if no other dislocation lies within 2r of its centre. The area of this excluded disc is a = 4πr², four times the area of a pit. The theorems take as given that a pit is isolated with probability P = exp(−na), and that the mean areal density of isolated pits is m = n·exp(−an) = n·exp(−4πr²n). They compute derivatives of these expressions with respect to a, n or r.
-/

open Real

namespace DensityOfIsolatedEtchPitsIn

/-- At fixed dislocation density n, the derivative of the isolation probability exp(−na) with respect to the excluded area a equals −n at a = 0. -/
theorem isolation_probability_slope_at_zero_excluded_area (n : ℝ) (hn : 0 < n) :
    deriv (fun a ↦ exp ((-n) * a)) 0 = -n := by
  have hder : HasDerivAt (fun a ↦ exp ((-n) * a)) _ 0 :=
    ((hasDerivAt_id' _).const_mul (-n)).exp
  rw [hder.deriv]
  norm_num

/-- At fixed excluded area a, the derivative of the isolated-pit density m with respect to n is a gain exp(−an), the probability that an added pit is isolated, minus a loss a·m, the mean number of isolated pits it spoils. -/
theorem isolated_density_deriv_eq_gain_minus_loss (n a : ℝ) (hn : 0 < n) (ha : 0 < a) :
    deriv (fun n ↦ n * exp ((-a) * n)) n = exp ((-a) * n) - a * (n * exp ((-a) * n)) := by
  have hder : HasDerivAt (fun n ↦ n * exp ((-a) * n)) _ n :=
    (hasDerivAt_id' _).fun_mul ((hasDerivAt_id' _).const_mul (-a)).exp
  rw [hder.deriv]
  ring

/-- At fixed excluded area a, the isolated-pit density m = n·exp(−an) has derivative ∂m/∂n = (1 − an)·exp(−an). -/
theorem isolated_density_deriv_wrt_dislocation_density (n a : ℝ) (hn : 0 < n) (ha : 0 < a) :
    deriv (fun n ↦ n * exp ((-a) * n)) n = (1 - a * n) * exp ((-a) * n) := by
  have hder : HasDerivAt (fun n ↦ n * exp ((-a) * n)) _ n :=
    (hasDerivAt_id' _).fun_mul ((hasDerivAt_id' _).const_mul (-a)).exp
  rw [hder.deriv]
  ring

/-- At fixed pit radius r, the derivative of the isolated-pit density with respect to the dislocation density n vanishes at n = 1/(4πr²). -/
theorem isolated_density_stationary_at_inverse_excluded_area (r : ℝ) (hr : 0 < r) :
    deriv (fun n ↦ n * exp ((-4) * π * r ^ 2 * n)) (1 / (4 * π * r ^ 2)) = 0 := by
  have hder : HasDerivAt (fun n ↦ n * exp ((-4) * π * r ^ 2 * n)) _ (1 / (4 * π * r ^ 2)) :=
    (hasDerivAt_id' _).fun_mul ((hasDerivAt_id' _).const_mul ((-4) * π * r ^ 2)).exp
  rw [hder.deriv]
  field_simp
  ring

/-- At fixed dislocation density n, the isolated-pit density m = n·exp(−4πr²n) changes with the pit radius r at the rate ∂m/∂r = −8πrn·m. -/
theorem isolated_density_deriv_wrt_pit_radius (n r : ℝ) (hn : 0 < n) (hr : 0 < r) :
    deriv (fun r ↦ n * exp ((-4) * π * r ^ 2 * n)) r = (-8) * π * r * n * (n * exp ((-4) * π * r ^ 2 * n)) := by
  have hder : HasDerivAt (fun r ↦ n * exp ((-4) * π * r ^ 2 * n)) _ r :=
    ((((hasDerivAt_id' _).fun_pow 2).const_mul ((-4) * π)).mul_const n).exp.const_mul n
  rw [hder.deriv]
  ring

end DensityOfIsolatedEtchPitsIn
